import Mathlib

/-!
# Hydrogen atoms in single file on a Si(100) dimer row

Hydrogen atoms hop along one side of an infinite dimer row on Si(100). They hop to either neighbouring site at the same attempt rate, a hop succeeds only if the target site is empty, and there is no other interaction, so the atoms cannot pass one another. u and v are the occupancies of a site and of its right-hand neighbour, each 0 or 1 in the model.

q is the coverage, the fraction of sites occupied in equilibrium, between 0 and 1. At late times, the diffusion coefficient of a lone atom is inferred from the mean square displacement of a tagged atom. For a given displacement, time and site spacing, this coefficient is proportional to (q/(1 − q))², the coverage factor.
-/

open Real

namespace HydrogenAtomsInSingleFileOn

/-- The term for hops to the right, u(1 − v), minus the term for hops to the left, v(1 − u), equals the difference of the two occupancies, u − v. -/
theorem net_hop_term_eq_occupancy_difference (u v : ℝ) :
    u * (1 - v) - v * (1 - u) = u - v := by
  ring

/-- The derivative of the coverage factor (q/(1 − q))² with respect to the coverage q, divided by the factor itself, is 2/(q(1 − q)). -/
theorem relative_derivative_of_coverage_factor (q : ℝ) (hq : 0 < q) (hne : (q / (1 - q)) ^ 2 ≠ 0) (hne1 : 1 - q ≠ 0)
    (hne2 : q * (1 - q) ≠ 0) :
    deriv (fun q ↦ (q / (1 - q)) ^ 2) q / (q / (1 - q)) ^ 2 = 2 / (q * (1 - q)) := by
  have hder : HasDerivAt (fun q ↦ (q / (1 - q)) ^ 2) _ q :=
    ((hasDerivAt_id' _).fun_div ((hasDerivAt_id' _).const_sub 1) hne1).fun_pow 2
  rw [hder.deriv]
  grind

end HydrogenAtomsInSingleFileOn
